import Mathlib

/-!
# Potential energy and field energy of a charged dislocation in an n-type semiconductor

A straight dislocation has one acceptor site per length cs. A fraction fs of the sites holds an electron of charge −qs; the host has permittivity es (SI units). The line charge is spread over a thin cylindrical shell of radius r₀ and compensated by ionised donors of uniform density N_D in a depleted cylinder of radius Rs, so N_D = fs/(π·cs·Rs²). The distance from the line is r, and U is an electron's potential energy, zero outside the cylinder.

Es = qs²/(2π·es·cs) is twice the Coulomb energy of two electrons on neighbouring sites. f0s = π·cs·N_D·r₀² is the occupancy at which Rs would equal r₀, so Rs²/r₀² = fs/f0s. Taken as given are Gauss's law, the field energy per site w = (Es·fs²/2)·[ln(fs/f0s)/2 − 3/4 + f0s/fs], and the barrier on the axis U₀ = (Es·fs/2)·[ln(fs/f0s) − 1].
-/

open Real

namespace PotentialEnergyAndFieldEnergyOf

/-- The Gauss's-law expression for dU/dr between the shell and the depletion edge, qs times the enclosed acceptor and donor charge per unit length divided by 2π·es·r, equals −qs²/(2π·es·cs)·fs·(1/r − r/Rs²). -/
theorem potential_energy_gradient_from_enclosed_charge (r Rs fs qs es cs : ℝ) (hr : 0 < r) (hRs : 0 < Rs) (hfs : 0 < fs) (hqs : 0 < qs)
    (hes : 0 < es) (hcs : 0 < cs) :
    qs * ((-qs) * fs / cs + qs * (fs / (π * cs * Rs ^ 2)) * π * r ^ 2) / (2 * π * es * r) = (-(qs ^ 2 / (2 * π * es * cs))) * fs * (1 / r - r / Rs ^ 2) := by
  field_simp
  ring

/-- The derivative of the field energy per site w with respect to the occupancy fs, at fixed Es and f0s, equals the barrier on the axis U₀ plus Es·f0s/2. -/
theorem field_energy_derivative_eq_core_barrier_plus_offset (fs Es f0s : ℝ) (hfs : 0 < fs) (hEs : 0 < Es) (hf0s : 0 < f0s) :
    deriv (fun fs ↦ Es * fs ^ 2 / 2 * (log (fs / f0s) / 2 - 3 / 4 + f0s / fs)) fs = Es * fs / 2 * (log (fs / f0s) - 1) + Es * f0s / 2 := by
  have hder : HasDerivAt (fun fs ↦ Es * fs ^ 2 / 2 * (log (fs / f0s) / 2 - 3 / 4 + f0s / fs)) _ fs :=
    ((((hasDerivAt_id' _).fun_pow 2).const_mul Es).div_const 2).fun_mul ((((((hasDerivAt_id' _).div_const f0s).log (by positivity)).div_const 2).sub_const (3 / 4)).fun_add ((hasDerivAt_const _ f0s).fun_div (hasDerivAt_id' _) (by positivity)))
  rw [hder.deriv]
  field_simp
  ring

end PotentialEnergyAndFieldEnergyOf
